import Mathlib

/-!
# Margules activity coefficients of a binary liquid and their inversion for the parameters

A non-reacting binary liquid at fixed temperature follows the Margules model; x is the mole fraction of component 1, and a and b are the dimensionless Margules parameters. Gs = a·x(1−x)² + b·x²(1−x) is the molar excess Gibbs energy divided by RT. The logarithms of the activity coefficients γ₁ and γ₂ are Lam1 = ln γ₁ = (1−x)²[a + 2(b−a)x] and Lam2 = ln γ₂ = x²[b + 2(a−b)(1−x)]. The quantity ks = 1/[x(1−x)] + a(6x−4) + b(2−6x) is the second derivative with respect to x of the liquid's molar Gibbs energy, divided by RT. Derivatives are taken with respect to x at fixed a and b, and log is the natural logarithm. The quantities x, a and b are assumed positive.
-/

open Real

namespace MargulesActivityCoefficientsOfABinary

/-- For the Margules excess Gibbs energy, Gs + (1−x)·dGs/dx equals ln γ₁ = (1−x)²[a + 2(b−a)x]. -/
theorem ln_gamma1_from_excess_gibbs_energy (x a b Gs Lam1 : ℝ) (hx : 0 < x) (ha : 0 < a) (hb : 0 < b)
    (eGs : Gs = a * x * (1 - x) ^ 2 + b * x ^ 2 * (1 - x))
    (eLam1 : Lam1 = (1 - x) ^ 2 * (a + 2 * (b - a) * x)) :
    Gs + (1 - x) * deriv (fun x ↦ a * x * (1 - x) ^ 2 + b * x ^ 2 * (1 - x)) x = Lam1 := by
  subst eLam1 eGs
  have hder : HasDerivAt (fun x ↦ a * x * (1 - x) ^ 2 + b * x ^ 2 * (1 - x)) _ x :=
    (((hasDerivAt_id' _).const_mul a).fun_mul (((hasDerivAt_id' _).const_sub 1).fun_pow 2)).fun_add ((((hasDerivAt_id' _).fun_pow 2).const_mul b).fun_mul ((hasDerivAt_id' _).const_sub 1))
  rw [hder.deriv]
  ring

/-- For the Margules excess Gibbs energy, Gs − x·dGs/dx equals ln γ₂ = x²[b + 2(a−b)(1−x)]. -/
theorem ln_gamma2_from_excess_gibbs_energy (x a b Gs Lam2 : ℝ) (hx : 0 < x) (ha : 0 < a) (hb : 0 < b)
    (eGs : Gs = a * x * (1 - x) ^ 2 + b * x ^ 2 * (1 - x))
    (eLam2 : Lam2 = x ^ 2 * (b + 2 * (a - b) * (1 - x))) :
    Gs - x * deriv (fun x ↦ a * x * (1 - x) ^ 2 + b * x ^ 2 * (1 - x)) x = Lam2 := by
  subst eLam2 eGs
  have hder : HasDerivAt (fun x ↦ a * x * (1 - x) ^ 2 + b * x ^ 2 * (1 - x)) _ x :=
    (((hasDerivAt_id' _).const_mul a).fun_mul (((hasDerivAt_id' _).const_sub 1).fun_pow 2)).fun_add ((((hasDerivAt_id' _).fun_pow 2).const_mul b).fun_mul ((hasDerivAt_id' _).const_sub 1))
  rw [hder.deriv]
  ring

/-- The activity coefficients at a single composition x ≠ 1 give the first Margules parameter as a = [(1−2x)/(1−x)²]·ln γ₁ + (2/x)·ln γ₂. -/
theorem margules_a_from_activity_coefficients (x a b Lam1 Lam2 : ℝ) (hx : 0 < x) (ha : 0 < a) (hb : 0 < b) (hne : (1 - x) ^ 2 ≠ 0)
    (eLam1 : Lam1 = (1 - x) ^ 2 * (a + 2 * (b - a) * x))
    (eLam2 : Lam2 = x ^ 2 * (b + 2 * (a - b) * (1 - x))) :
    (1 - 2 * x) / (1 - x) ^ 2 * Lam1 + 2 / x * Lam2 = a := by
  subst eLam2 eLam1
  grind

/-- The activity coefficients at a single composition x ≠ 1 give the second Margules parameter as b = [2/(1−x)]·ln γ₁ + [(2x−1)/x²]·ln γ₂. -/
theorem margules_b_from_activity_coefficients (x a b Lam1 Lam2 : ℝ) (hx : 0 < x) (ha : 0 < a) (hb : 0 < b) (hne : 1 - x ≠ 0)
    (eLam1 : Lam1 = (1 - x) ^ 2 * (a + 2 * (b - a) * x))
    (eLam2 : Lam2 = x ^ 2 * (b + 2 * (a - b) * (1 - x))) :
    2 / (1 - x) * Lam1 + (2 * x - 1) / x ^ 2 * Lam2 = b := by
  subst eLam2 eLam1
  field_simp
  ring

/-- The derivative with respect to x of the Margules excess Gibbs energy divided by RT is a(1−x)(1−3x) + b·x(2−3x). -/
theorem excess_gibbs_energy_composition_derivative (x a b : ℝ) (hx : 0 < x) (ha : 0 < a) (hb : 0 < b) :
    deriv (fun x ↦ a * x * (1 - x) ^ 2 + b * x ^ 2 * (1 - x)) x = a * (1 - x) * (1 - 3 * x) + b * x * (2 - 3 * x) := by
  have hder : HasDerivAt (fun x ↦ a * x * (1 - x) ^ 2 + b * x ^ 2 * (1 - x)) _ x :=
    (((hasDerivAt_id' _).const_mul a).fun_mul (((hasDerivAt_id' _).const_sub 1).fun_pow 2)).fun_add ((((hasDerivAt_id' _).fun_pow 2).const_mul b).fun_mul ((hasDerivAt_id' _).const_sub 1))
  rw [hder.deriv]
  ring

/-- For x ≠ 1, the derivative with respect to x of ln x + ln γ₁, the logarithm of the activity of component 1, equals (1−x)·ks. -/
theorem ln_activity1_composition_derivative (x a b ks : ℝ) (hx : 0 < x) (ha : 0 < a) (hb : 0 < b) (hne : x * (1 - x) ≠ 0)
    (eks : ks = 1 / (x * (1 - x)) + a * (6 * x - 4) + b * (2 - 6 * x)) :
    deriv (fun x ↦ log x + (1 - x) ^ 2 * (a + 2 * (b - a) * x)) x = (1 - x) * ks := by
  subst eks
  have hder : HasDerivAt (fun x ↦ log x + (1 - x) ^ 2 * (a + 2 * (b - a) * x)) _ x :=
    ((hasDerivAt_id' _).log (by positivity)).fun_add ((((hasDerivAt_id' _).const_sub 1).fun_pow 2).fun_mul (((hasDerivAt_id' _).const_mul (2 * (b - a))).const_add a))
  rw [hder.deriv]
  grind

end MargulesActivityCoefficientsOfABinary
